import Mathlib

/-!
# Quadratic variables and energy of a damped oscillator with random frequency

A particle of mass ms obeys ẍ + γẋ + ω₀²[1 + ξ(t)]x = 0, where ξ is noise and the friction rate γ, written gs, is less than 2ω₀. Its energy is defined with the unperturbed frequency: E = ms(ẋ² + ω₀²x²)/2. The substitution x = exp(−γt/2)y removes the friction term. At a given instant, yv is the value of y and pv is its time derivative dy/dt, so ẋ = exp(−γt/2)(pv − gs·yv/2). Om is the damped angular frequency √(ω₀² − γ²/4), so ω₀² = Om² + gs²/4. The growth of the mean energy is studied through three quadratic variables: u1 = ms(pv² + Om²·yv²)/2, u2 = ms(pv² − Om²·yv²)/2 and u3 = ms·Om·yv·pv. The theorems are algebraic identities for these variables, with ms, Om and gs positive.
-/

open Real

namespace QuadraticVariablesAndEnergyOfA

/-- The square of the oscillator's quadratic variable u1 equals the sum of the squares of the other two, u2 and u3. -/
theorem u1_sq_eq_u2_sq_add_u3_sq (Om ms yv pv u1 u2 u3 : ℝ) (hOm : 0 < Om) (hms : 0 < ms)
    (eu1 : u1 = ms * (pv ^ 2 + Om ^ 2 * yv ^ 2) / 2)
    (eu2 : u2 = ms * (pv ^ 2 - Om ^ 2 * yv ^ 2) / 2) (eu3 : u3 = ms * Om * yv * pv) :
    u1 ^ 2 = u2 ^ 2 + u3 ^ 2 := by
  subst eu3 eu2 eu1
  ring

/-- The energy with its damping factor removed, exp(γt)E, written in terms of yv and pv, equals u1 − gs·u3/(2·Om) + gs²(u1 − u2)/(4·Om²). -/
theorem rescaled_energy_in_quadratic_variables (Om ms gs yv pv u1 u2 u3 : ℝ) (hOm : 0 < Om) (hms : 0 < ms) (hgs : 0 < gs)
    (eu1 : u1 = ms * (pv ^ 2 + Om ^ 2 * yv ^ 2) / 2)
    (eu2 : u2 = ms * (pv ^ 2 - Om ^ 2 * yv ^ 2) / 2) (eu3 : u3 = ms * Om * yv * pv) :
    ms * ((pv - gs * yv / 2) ^ 2 + (Om ^ 2 + gs ^ 2 / 4) * yv ^ 2) / 2 = u1 - gs * u3 / (2 * Om) + gs ^ 2 * (u1 - u2) / (4 * Om ^ 2) := by
  subst eu3 eu2 eu1
  field_simp
  ring

end QuadraticVariablesAndEnergyOfA
